import Mathlib

/-!
# Nucleation on a dielectric mask with damaged sites

In selective epitaxy, a dielectric mask of area a should stay clean, that is, free of nuclei. It is clean with all damaged sites dormant at time zero, and s is the time since then. While the mask is clean, its intact surface forms nuclei at the constant rate j per area, and each dormant damaged site forms one at the constant rate q, all independently. No sites are created or healed during the exposure. The number of damaged sites on the mask is n where it is known. Otherwise it is Poisson distributed with mean d·a, where d is the mean number of damaged sites per area.
-/

open Real

namespace NucleationOnADielectricMaskWith

/-- For a mask with n damaged sites, the clean probability exp(−a·j·s)·exp(−n·q·s) has a time derivative equal to −(a·j + n·q) times itself. -/
theorem deriv_clean_probability_of_known_site_number (a j q s n : ℝ) (ha : 0 < a) (hj : 0 < j) (hq : 0 < q) (hs : 0 < s) :
    deriv (fun s ↦ exp ((-a) * j * s) * exp ((-n) * q * s)) s = (-(a * j + n * q)) * exp ((-a) * j * s) * exp ((-n) * q * s) := by
  have hder : HasDerivAt (fun s ↦ exp ((-a) * j * s) * exp ((-n) * q * s)) _ s :=
    ((hasDerivAt_id' _).const_mul ((-a) * j)).exp.fun_mul ((hasDerivAt_id' _).const_mul ((-n) * q)).exp
  rw [hder.deriv]
  ring

/-- For the clean probability exp(−a·(j·s + d·(1 − exp(−q·s)))) of a mask with a Poisson distributed number of damaged sites, the hazard of the first nucleus, which is the negative time derivative of the logarithm of this probability, equals a·(j + d·q·exp(−q·s)). -/
theorem hazard_of_poisson_averaged_clean_probability (a j d q s : ℝ) (ha : 0 < a) (hj : 0 < j) (hd : 0 < d) (hq : 0 < q) (hs : 0 < s) :
    -deriv (fun s ↦ log (exp ((-a) * (j * s + d * (1 - exp ((-q) * s)))))) s = a * (j + d * q * exp ((-q) * s)) := by
  have hder : HasDerivAt (fun s ↦ log (exp ((-a) * (j * s + d * (1 - exp ((-q) * s)))))) _ s :=
    ((((hasDerivAt_id' _).const_mul j).fun_add ((((hasDerivAt_id' _).const_mul (-q)).exp.const_sub 1).const_mul d)).const_mul (-a)).exp.log (by positivity)
  rw [hder.deriv]
  field_simp

end NucleationOnADielectricMaskWith
